import Mathlib

/-!
# Accelerator uptake on a copper electrode during a cathodic potential sweep

A copper electrode irreversibly takes up the accelerator SPS from a plating electrolyte. The overpotential starts at zero on a clean surface and is swept in the cathodic direction at the constant rate vs; u is its magnitude. The coverage th is the fraction of adsorption sites that hold accelerator. Its time derivative is taken as kap·con·exp(bs·u)·(1 − th), where con is the constant SPS concentration at the surface, kap the uptake rate constant at zero overpotential and bs the coefficient of u in the exponent.

In the transport model, SPS crosses a stagnant layer of thickness dlt in a quasi-steady state, with diffusion coefficient Dif. Here cb is the bulk concentration, cs the surface concentration, Gam the moles of sites per area, kk the uptake rate constant at the given potential and tt the coverage.
-/

open Real

namespace AcceleratorUptakeOnACopperElectrode

/-- The coverage 1 − exp(−kap·con/(bs·vs)·(exp(bs·u) − 1)) satisfies the uptake law on the sweep: its derivative with respect to u is (kap·con/vs)·exp(bs·u)·(1 − th). -/
theorem coverage_satisfies_sweep_rate_law (kap con bs vs u th : ℝ) (hkap : 0 < kap) (hcon : 0 < con) (hbs : 0 < bs) (hvs : 0 < vs)
    (hu : 0 < u) (eth : th = 1 - exp ((-kap) * con / (bs * vs) * (exp (bs * u) - 1))) :
    deriv (fun u ↦ 1 - exp ((-kap) * con / (bs * vs) * (exp (bs * u) - 1))) u = kap * con / vs * exp (bs * u) * (1 - th) := by
  subst eth
  have hder : HasDerivAt (fun u ↦ 1 - exp ((-kap) * con / (bs * vs) * (exp (bs * u) - 1))) _ u :=
    ((((hasDerivAt_id' _).const_mul bs).exp.sub_const 1).const_mul ((-kap) * con / (bs * vs))).exp.const_sub 1
  rw [hder.deriv]
  field_simp
  ring

/-- The same coverage formula gives zero coverage at zero overpotential, which is the clean surface at the start of the sweep. -/
theorem coverage_zero_at_sweep_start (kap con bs vs : ℝ) (hkap : 0 < kap) (hcon : 0 < con) (hbs : 0 < bs) (hvs : 0 < vs) :
    1 - exp ((-kap) * con / (bs * vs) * (exp (bs * 0) - 1)) = 0 := by
  norm_num

/-- If the surface concentration is cs = cb/(1 + Gam·kk·dlt·(1 − tt)/Dif), the diffusive supply of SPS through the stagnant layer equals its uptake by the vacant sites. -/
theorem surface_concentration_balances_supply_and_uptake (Dif dlt Gam kk cb tt cs : ℝ) (hDif : 0 < Dif) (hdlt : 0 < dlt) (hGam : 0 < Gam)
    (hkk : 0 < kk) (hcb : 0 < cb) (htt : 0 < tt)
    (hne : 1 + Gam * kk * dlt * (1 - tt) / Dif ≠ 0)
    (ecs : cs = cb / (1 + Gam * kk * dlt * (1 - tt) / Dif)) :
    Dif * (cb - cs) / dlt = Gam * kk * cs * (1 - tt) := by
  subst ecs
  grind

end AcceleratorUptakeOnACopperElectrode
